import Mathlib

/-!
# Kalman Gain for a Drifting Ge Growth Rate

An effusion cell deposits Ge on Si, and each window of thickness readings gives one noisy estimate of the growth rate. The rate is constant within a window and changes between windows as a random walk with step variance Q. The noise of each estimate has zero mean and variance R. Steps, noise and the initial prediction error are mutually uncorrelated. A filter corrects its predicted rate by the gain L times the difference between the new estimate and the prediction, and the result is the prediction for the next window. L is preset, independent of the readings. P is the variance of the prediction error before the new estimate is used, and A and B are two possible values of this variance. With a constant gain, 0 < L < 2, the steady prediction variance is (Q + L²R)/(L(2 − L)).
-/

open Real

namespace KalmanGainForADriftingGe

/-- The error variance after the update, (1 − L)²P + L²R, equals PR/(P + R) plus a term proportional to the squared difference between the gain L and P/(P + R). -/
theorem updated_error_variance_complete_square (R P L : ℝ) (hR : 0 < R) (hP : 0 < P) (hL : 0 < L) :
    (1 - L) ^ 2 * P + L ^ 2 * R = (P + R) * (L - P / (P + R)) ^ 2 + P * R / (P + R) := by
  field_simp
  ring

/-- If the prediction variance is A in one case and B in another, and each is updated with its optimal gain, the prediction variances for the next window differ by R²(A − B)/((A + R)(B + R)). -/
theorem next_prediction_variance_difference (Q R A B : ℝ) (hQ : 0 < Q) (hR : 0 < R) (hA : 0 < A) (hB : 0 < B) :
    Q + A * R / (A + R) - (Q + B * R / (B + R)) = R ^ 2 * (A - B) / ((A + R) * (B + R)) := by
  field_simp
  ring

/-- The derivative of the steady prediction variance (Q + L²R)/(L(2 − L)) with respect to the constant gain L is 2(L²R − Q(1 − L))/(L(2 − L))². -/
theorem deriv_steady_prediction_variance_wrt_gain (Q R L : ℝ) (hQ : 0 < Q) (hR : 0 < R) (hL : 0 < L) (hne : L * (2 - L) ≠ 0)
    (hne1 : (L * (2 - L)) ^ 2 ≠ 0) :
    deriv (fun L ↦ (Q + L ^ 2 * R) / (L * (2 - L))) L = 2 * (L ^ 2 * R - Q * (1 - L)) / (L * (2 - L)) ^ 2 := by
  have hder : HasDerivAt (fun L ↦ (Q + L ^ 2 * R) / (L * (2 - L))) _ L :=
    ((((hasDerivAt_id' _).fun_pow 2).mul_const R).const_add Q).fun_div ((hasDerivAt_id' _).fun_mul ((hasDerivAt_id' _).const_sub 2)) hne
  rw [hder.deriv]
  ring

end KalmanGainForADriftingGe
